import Mathlib

/-!
# Spin diffusion constant and spin accumulation in a two-band ferromagnet

Spin diffuses along x in a uniform, collinear, locally neutral ferromagnet in linear response. The majority and minority bands have densities of states n1, n2, diffusion constants D1, D2 and conductivities s1, s2, respectively; r = n2/n1 and d = D2/D1. The spin accumulation μₛ is the majority minus the minority electrochemical potential. Its diffusion constant is D = K/N, where 1/N = 1/n1 + 1/n2 and 1/K = 1/(n1·D1) + 1/(n2·D2). Ls is the spin diffusion length.

A film of thickness y, with faces at x = ±y/2, carries a steady current density j of electrons with charge −e. Its contacts impose equal currents in both bands at the faces. The conductivity polarization is β = (s1 − s2)/(s1 + s2), and ρ₀ = (1/s1 + 1/s2)/4.
-/

open Real

namespace SpinDiffusionConstantAndSpinAccumulation

/-- For positive densities of states and band diffusion constants, the spin diffusion constant D = K/N equals D2·(1 + r)/(1 + r·d), with r = n2/n1 and d = D2/D1. -/
theorem spin_diffusion_constant_in_band_ratios (n1 n2 D1 D2 : ℝ) (hn1 : 0 < n1) (hn2 : 0 < n2) (hD1 : 0 < D1) (hD2 : 0 < D2) :
    (1 / n1 + 1 / n2) / (1 / (n1 * D1) + 1 / (n2 * D2)) = D2 * (1 + n2 / n1) / (1 + n2 * D2 / (n1 * D1)) := by
  field_simp
  ring

/-- At fixed d > 0, the derivative of D/D2 = (1 + r)/(1 + r·d) with respect to the density-of-states ratio r is 1 − d at r = 0. -/
theorem relative_diffusion_constant_slope_at_empty_minority_band (d : ℝ) (hd : 0 < d) (hne : 1 + 0 * d ≠ 0) :
    deriv (fun r ↦ (1 + r) / (1 + r * d)) 0 = 1 - d := by
  have hder : HasDerivAt (fun r ↦ (1 + r) / (1 + r * d)) _ 0 :=
    ((hasDerivAt_id' _).const_add 1).fun_div (((hasDerivAt_id' _).mul_const d).const_add 1) (by positivity)
  rw [hder.deriv]
  ring

/-- At the face x = y/2, the profile μₛ/(ej) = −2βρ₀·Ls·sinh(x/Ls)/cosh(y/(2·Ls)) has the x-derivative (1/s1 − 1/s2)/2, the value required for equal currents in the two bands. -/
theorem spin_accumulation_gradient_at_film_face (y Ls s1 s2 : ℝ) (hy : 0 < y) (hLs : 0 < Ls) (hs1 : 0 < s1) (hs2 : 0 < s2) :
    deriv (fun x ↦ (-2) * ((s1 - s2) / (s1 + s2)) * ((1 / s1 + 1 / s2) / 4) * Ls * sinh (x / Ls) / cosh (y / (2 * Ls))) (y / 2) = (1 / s1 - 1 / s2) / 2 := by
  have hder : HasDerivAt (fun x ↦ (-2) * ((s1 - s2) / (s1 + s2)) * ((1 / s1 + 1 / s2) / 4) * Ls * sinh (x / Ls) / cosh (y / (2 * Ls))) _ (y / 2) :=
    (((hasDerivAt_id' _).div_const Ls).sinh.const_mul ((-2) * ((s1 - s2) / (s1 + s2)) * ((1 / s1 + 1 / s2) / 4) * Ls)).div_const (cosh (y / (2 * Ls)))
  rw [hder.deriv]
  field_simp
  ring

end SpinDiffusionConstantAndSpinAccumulation
